import Mathlib

/-!
# Equilibrium etching of SiC by H₂/HCl: silicon, carbon and chlorine balances

Excess SiC equilibrates with an H₂/HCl feed. The ideal gas has mole fractions hh (H₂), yy (HCl), w (SiCl₂), m (CH₄) and q (C₂H₂); z is the carbon activity. Mass action gives w = A1·yy²/(hh·z), m = A2·hh²·z and q = A3·hh·z².

A1 and A3 are the equilibrium constants of SiC + 2 HCl ⇌ SiCl₂ + H₂ + C and 2 C + H₂ ⇌ C₂H₂, respectively; A2 is that of C + 2 H₂ ⇌ CH₄ multiplied by the reduced pressure P/P°.

The ratio uu = 2q/m equals z/zsS, where zsS = A2·hh/(2·A3). Further, wsS = A2²·hh³/(2·A3) is a mole-fraction scale and etaS = 4·A1·A3²·yy²/(A2³·hh⁵) a dimensionless group.

When silicon or graphite is also present, z is fixed; chiS = 2w/(yy + 2w) is the fraction of chlorine bound in SiCl₂, and ee = 2·A1·(yy + 2w)/(hh·z).
-/

open Real

namespace EquilibriumEtchingOfSicByH

/-- At carbon activity z = uu·zsS, the carbon carried by methane and acetylene per mole of gas, m + 2q, equals wsS·(uu + uu²). -/
theorem gas_carbon_content_in_scaled_form (A2 A3 hh uu wsS zsS : ℝ) (hA2 : 0 < A2) (hA3 : 0 < A3) (hhh : 0 < hh) (huu : 0 < uu)
    (ewsS : wsS = A2 ^ 2 * hh ^ 3 / (2 * A3)) (ezsS : zsS = A2 * hh / (2 * A3)) :
    A2 * hh ^ 2 * (uu * zsS) + 2 * A3 * hh * (uu * zsS) ^ 2 = wsS * (uu + uu ^ 2) := by
  subst ezsS ewsS
  field_simp

/-- At carbon activity z = uu·zsS, the silicon content of the gas minus its carbon content, w − m − 2q, equals wsS·(etaS/uu − uu − uu²). -/
theorem gas_silicon_minus_carbon_in_scaled_form (A1 A2 A3 hh yy uu etaS wsS zsS : ℝ) (hA1 : 0 < A1) (hA2 : 0 < A2) (hA3 : 0 < A3)
    (hhh : 0 < hh) (hyy : 0 < yy) (huu : 0 < uu)
    (eetaS : etaS = 4 * A1 * A3 ^ 2 * yy ^ 2 / (A2 ^ 3 * hh ^ 5))
    (ewsS : wsS = A2 ^ 2 * hh ^ 3 / (2 * A3)) (ezsS : zsS = A2 * hh / (2 * A3)) :
    A1 * yy ^ 2 / (hh * (uu * zsS)) - A2 * hh ^ 2 * (uu * zsS) - 2 * A3 * hh * (uu * zsS) ^ 2 = wsS * (etaS / uu - uu - uu ^ 2) := by
  subst ezsS ewsS eetaS
  field_simp
  ring

/-- For ee > 0, the value chiS = 1 − 2/(1 + √(1 + 4·ee)) satisfies ee·(1 − chiS)² = chiS, the equation for the fraction of chlorine bound in SiCl₂. -/
theorem closed_form_sicl2_fraction_solves_chlorine_balance (ee chiS : ℝ) (hee : 0 < ee) (echiS : chiS = 1 - 2 / (1 + √(1 + 4 * ee))) :
    ee * (1 - chiS) ^ 2 = chiS := by
  subst echiS
  grind

end EquilibriumEtchingOfSicByH
